import Mathlib

/-!
# Linearised first-order memristor: response to a current step and rate under a resistive load

A current-controlled memristor with state x, current i and voltage v obeys v = h(x, i) and dx/dt = f(x, i). Small deviations from an operating point obey δv = hx·δx + hi·δi and d(δx)/dt = −aa·δx + fi·δi. Here hx = ∂h/∂x, hi = ∂h/∂i, fi = ∂f/∂i and aa = −∂f/∂x at that point, with aa > 0 and hi > 0 assumed. The dc differential resistance is rdc = hi + hx·fi/aa.

In the first setting, a constant current deviation δi = jj > 0 is applied from time zero, with δx(0) = 0; xstep is the state deviation δx at time t > 0. In the second, a fixed voltage source feeds the device through a load resistance rl > 0. This imposes δv = −rl·δi, so δx is proportional to exp(λt) with rate λ = −aa − fi·hx/(hi + rl).
-/

open Real

namespace LinearisedFirstOrderMemristorResponseTo

/-- For t > 0, the state deviation xstep = fi·jj·(1 − exp(−aa·t))/aa has time derivative −aa·xstep + fi·jj. It thus satisfies the linearised state equation for the constant current deviation jj. -/
theorem step_response_satisfies_linearised_state_equation (aa t jj fi xstep : ℝ) (haa : 0 < aa) (ht : 0 < t) (hjj : 0 < jj)
    (exstep : xstep = fi * jj * (1 - exp ((-aa) * t)) / aa) :
    deriv (fun t ↦ fi * jj * (1 - exp ((-aa) * t)) / aa) t = (-aa) * xstep + fi * jj := by
  subst exstep
  have hder : HasDerivAt (fun t ↦ fi * jj * (1 - exp ((-aa) * t)) / aa) _ t :=
    ((((hasDerivAt_id' _).const_mul (-aa)).exp.const_sub 1).const_mul (fi * jj)).div_const aa
  rw [hder.deriv]
  field_simp
  ring

/-- With the step response xstep = fi·jj·(1 − exp(−aa·t))/aa, the voltage deviation hx·xstep + hi·jj equals jj·(rdc + (hi − rdc)·exp(−aa·t)). -/
theorem voltage_step_response_in_terms_of_dc_resistance (hi aa t jj hx fi rdc xstep : ℝ) (hhi : 0 < hi) (haa : 0 < aa) (ht : 0 < t)
    (hjj : 0 < jj) (erdc : rdc = hi + hx * fi / aa)
    (exstep : xstep = fi * jj * (1 - exp ((-aa) * t)) / aa) :
    hx * xstep + hi * jj = jj * (rdc + (hi - rdc) * exp ((-aa) * t)) := by
  subst exstep erdc
  ring

/-- The rate −aa − fi·hx/(hi + rl) for the device fed through the load resistance rl equals −aa·(rdc + rl)/(hi + rl). -/
theorem rate_under_load_in_terms_of_dc_resistance (hi aa rl hx fi rdc : ℝ) (hhi : 0 < hi) (haa : 0 < aa) (hrl : 0 < rl)
    (erdc : rdc = hi + hx * fi / aa) :
    (-aa) - fi * hx / (hi + rl) = (-aa) * (rdc + rl) / (hi + rl) := by
  subst erdc
  field_simp
  ring

end LinearisedFirstOrderMemristorResponseTo
